import Mathlib

/-!
# Relaxation of interface trap occupancy after a gate sweep

A gate sweep leaves the traps at an oxide–semiconductor interface all filled (positive end) or all empty (negative end). The occupancy difference remaining at readout causes threshold voltage hysteresis. The traps are independent, have one level each, and follow Shockley–Read–Hall kinetics with constant emission rates.

For a trap at a given energy, ra is the electron emission rate eₙ, rb is the hole emission rate eₚ, t is the time since the gate left the sweep end, and fi is the initial occupancy (probability of holding an electron). Without capture of free carriers, the occupancy f obeys df/dt = rb − (ra + rb)·f. If both sweep histories are exposed to the same constant electron density nₛ, capture occurs at the rate rc = cₙnₛ, where cₙ is the electron capture coefficient. The theorems take t, the rates and fi to be positive.
-/

open Real

namespace RelaxationOfInterfaceTrapOccupancyAfter

/-- The occupancy f(t) = f∞ + (fi − f∞)·exp(−(ra + rb)·t), with f∞ = rb/(ra + rb), satisfies the capture-free rate equation df/dt = rb − (ra + rb)·f. -/
theorem occupancy_solves_emission_rate_equation (t ra rb fi : ℝ) (ht : 0 < t) (hra : 0 < ra) (hrb : 0 < rb) (hfi : 0 < fi) :
    deriv (fun t ↦ rb / (ra + rb) + (fi - rb / (ra + rb)) * exp ((-(ra + rb)) * t)) t = rb - (ra + rb) * (rb / (ra + rb) + (fi - rb / (ra + rb)) * exp ((-(ra + rb)) * t)) := by
  have hder : HasDerivAt (fun t ↦ rb / (ra + rb) + (fi - rb / (ra + rb)) * exp ((-(ra + rb)) * t)) _ t :=
    (((hasDerivAt_id' _).const_mul (-(ra + rb))).exp.const_mul (fi - rb / (ra + rb))).const_add (rb / (ra + rb))
  rw [hder.deriv]
  field_simp
  ring

/-- Without capture, the occupancy of an initially filled trap exceeds that of an initially empty trap at time t by the survival factor exp(−(ra + rb)·t). -/
theorem filled_minus_empty_occupancy_eq_survival_factor (t ra rb : ℝ) (ht : 0 < t) (hra : 0 < ra) (hrb : 0 < rb) :
    rb / (ra + rb) + (1 - rb / (ra + rb)) * exp ((-(ra + rb)) * t) - (rb / (ra + rb) + (0 - rb / (ra + rb)) * exp ((-(ra + rb)) * t)) = exp ((-(ra + rb)) * t) := by
  ring

/-- The product of the survival factor exp(−(ra + rb)·t) and the electron capture factor exp(−rc·t) has a time derivative equal to −(ra + rb + rc) times the product itself. -/
theorem survival_factor_with_capture_decays_at_summed_rate (t ra rb rc : ℝ) (ht : 0 < t) (hra : 0 < ra) (hrb : 0 < rb) (hrc : 0 < rc) :
    deriv (fun t ↦ exp ((-(ra + rb)) * t) * exp ((-rc) * t)) t = (-(ra + rb + rc)) * exp ((-(ra + rb)) * t) * exp ((-rc) * t) := by
  have hder : HasDerivAt (fun t ↦ exp ((-(ra + rb)) * t) * exp ((-rc) * t)) _ t :=
    ((hasDerivAt_id' _).const_mul (-(ra + rb))).exp.fun_mul ((hasDerivAt_id' _).const_mul (-rc)).exp
  rw [hder.deriv]
  ring

end RelaxationOfInterfaceTrapOccupancyAfter
